import Mathlib

/-!
# Ge surface segregation in SiGe: two-site correlation and the odds ratio

A surface site and a subsurface site each hold Si or Ge. Exchanging subsurface Ge with surface Si lowers the energy by Eₛ, so in equilibrium the two arrangements' weights differ by the Boltzmann factor q = exp(Eₛ/kT). The states (surface, subsurface) = (Si, Si), (Si, Ge), (Ge, Si), (Ge, Ge) have weights a, b, q·b, d, with sum Wtot. The surface and subsurface Ge fractions (mean occupations) are gs and gb; gc is the covariance of the two Ge occupations. The odds ratio is gs(1 − gb)/[gb(1 − gs)]. A closed pair holds exactly one Ge and one Si atom, so zeros replace a and d. For uncorrelated sites the odds ratio is q, and a surface Ge fraction u corresponds to the subsurface fraction g(u) = u/(q − (q − 1)u).
-/

open Real

namespace GeSurfaceSegregationInSigeTwo

/-- The probability of Ge at the surface and Si below equals gs(1 − gb) minus the covariance gc. -/
theorem prob_ge_only_at_surface_eq_product_sub_covariance (q a b d Wtot gb gs gc : ℝ) (hq : 0 < q) (ha : 0 < a) (hb : 0 < b) (hd : 0 < d)
    (eWtot : Wtot = a + b + q * b + d) (egb : gb = (b + d) / Wtot)
    (egs : gs = (q * b + d) / Wtot) (egc : gc = d / Wtot - gs * gb) :
    q * b / Wtot = gs * (1 - gb) - gc := by
  subst egc egs egb eWtot
  ring

/-- The probability of Si at the surface and Ge below equals gb(1 − gs) minus the covariance gc. -/
theorem prob_ge_only_in_subsurface_eq_product_sub_covariance (q a b d Wtot gb gs gc : ℝ) (hq : 0 < q) (ha : 0 < a) (hb : 0 < b) (hd : 0 < d)
    (eWtot : Wtot = a + b + q * b + d) (egb : gb = (b + d) / Wtot)
    (egs : gs = (q * b + d) / Wtot) (egc : gc = d / Wtot - gs * gb) :
    b / Wtot = gb * (1 - gs) - gc := by
  subst egc egs egb eWtot
  ring

/-- The odds ratio equals the Boltzmann factor q minus the covariance term (q − 1)·gc/[gb(1 − gs)]. -/
theorem odds_ratio_eq_boltzmann_factor_sub_covariance_term (q a b d Wtot gb gs gc : ℝ) (hq : 0 < q) (ha : 0 < a) (hb : 0 < b) (hd : 0 < d)
    (hne : gb * (1 - gs) ≠ 0) (eWtot : Wtot = a + b + q * b + d) (egb : gb = (b + d) / Wtot)
    (egs : gs = (q * b + d) / Wtot) (egc : gc = d / Wtot - gs * gb) :
    gs * (1 - gb) / (gb * (1 - gs)) = q - (q - 1) * gc / (gb * (1 - gs)) := by
  subst egc egs egb eWtot
  grind

/-- In the closed pair, the covariance of the surface and subsurface Ge occupations is −q/(1 + q)². -/
theorem closed_pair_covariance (q b : ℝ) (hq : 0 < q) (hb : 0 < b) (hne : 0 + b + q * b + 0 ≠ 0) :
    0 / (0 + b + q * b + 0) - (q * b + 0) / (0 + b + q * b + 0) * ((b + 0) / (0 + b + q * b + 0)) = (-q) / (1 + q) ^ 2 := by
  field_simp
  ring

/-- In the closed pair, the subsurface Ge fraction times the surface Si fraction is 1/(1 + q)². -/
theorem closed_pair_subsurface_ge_times_surface_si_fraction (q b : ℝ) (hq : 0 < q) (hb : 0 < b) (hne : 0 + b + q * b + 0 ≠ 0) :
    (b + 0) / (0 + b + q * b + 0) * (1 - (q * b + 0) / (0 + b + q * b + 0)) = 1 / (1 + q) ^ 2 := by
  field_simp
  ring

/-- The odds ratio of the closed pair is q², the square of the Boltzmann factor. -/
theorem closed_pair_odds_ratio_eq_boltzmann_factor_sq (q b : ℝ) (hq : 0 < q) (hb : 0 < b)
    (hne : (b + 0) / (0 + b + q * b + 0) * (1 - (q * b + 0) / (0 + b + q * b + 0)) ≠ 0)
    (hne1 : 0 + b + q * b + 0 ≠ 0) :
    (q * b + 0) / (0 + b + q * b + 0) * (1 - (b + 0) / (0 + b + q * b + 0)) / ((b + 0) / (0 + b + q * b + 0) * (1 - (q * b + 0) / (0 + b + q * b + 0))) = q ^ 2 := by
  grind

/-- For positive u with q − (q − 1)u ≠ 0, the derivative of the subsurface Ge fraction g(u) with respect to the surface Ge fraction u is q/(q − (q − 1)u)². -/
theorem deriv_subsurface_fraction_wrt_surface_fraction (q u : ℝ) (hq : 0 < q) (hu : 0 < u) (hne : q - (q - 1) * u ≠ 0)
    (hne1 : (q - (q - 1) * u) ^ 2 ≠ 0) :
    deriv (fun u ↦ u / (q - (q - 1) * u)) u = q / (q - (q - 1) * u) ^ 2 := by
  have hder : HasDerivAt (fun u ↦ u / (q - (q - 1) * u)) _ u :=
    (hasDerivAt_id' _).fun_div (((hasDerivAt_id' _).const_mul (q - 1)).const_sub q) hne
  rw [hder.deriv]
  ring

/-- The slope g′(0) of the subsurface Ge fraction at zero surface Ge fraction satisfies 1/(1 + g′(0)) = q/(q + 1). -/
theorem inv_one_add_subsurface_slope_at_pure_si_surface (q : ℝ) (hq : 0 < q) (hne : 1 + deriv (fun u ↦ u / (q - (q - 1) * u)) 0 ≠ 0)
    (hne1 : q - (q - 1) * 0 ≠ 0) :
    1 / (1 + deriv (fun u ↦ u / (q - (q - 1) * u)) 0) = q / (q + 1) := by
  have hder : HasDerivAt (fun u ↦ u / (q - (q - 1) * u)) _ 0 :=
    (hasDerivAt_id' _).fun_div (((hasDerivAt_id' _).const_mul (q - 1)).const_sub q) (by positivity)
  rw [hder.deriv]
  grind

end GeSurfaceSegregationInSigeTwo
